import Mathlib

/-!
# Effective permittivity of a laminate with mixed interfaces

A laminate alternates Ta₂O₅ and Al₂O₃ layers, with a mixed layer of thickness v at each boundary replacing v/2 of either oxide. One period contains two boundaries. The static field is normal to the layers, which are planar, uniform, linear and isotropic, and there is no free charge inside the film. The reciprocal of the effective permittivity is then the thickness-weighted mean of the reciprocal permittivities. It is compared with the direct mean, the thickness-weighted mean of the permittivities themselves.

The relative permittivities are a for Ta₂O₅, b for Al₂O₃ and g for the mixed layers. The reciprocal of the period thickness is u. The nominal thicknesses, before mixing, are f/u for Ta₂O₅ and (1 − f)/u for Al₂O₃. The fractions of the period taken up by pure Ta₂O₅, pure Al₂O₃ and mixed material are p, q and 1 − p − q.
-/

open Real

namespace EffectivePermittivityOfALaminateWith

/-- At fixed nominal layer fractions, mixed-layer thickness and permittivities, the derivative of the reciprocal effective permittivity with respect to the reciprocal period is v(2/g − 1/a − 1/b). -/
theorem deriv_reciprocal_effective_permittivity_wrt_reciprocal_period (a b g v f u : ℝ) (ha : 0 < a) (hb : 0 < b) (hg : 0 < g) (hv : 0 < v) (hf : 0 < f)
    (hu : 0 < u) :
    deriv (fun u ↦ u * ((f / u - v) / a + ((1 - f) / u - v) / b + 2 * v / g)) u = v * (2 / g - 1 / a - 1 / b) := by
  have hder : HasDerivAt (fun u ↦ u * ((f / u - v) / a + ((1 - f) / u - v) / b + 2 * v / g)) _ u :=
    (hasDerivAt_id' _).fun_mul ((((((hasDerivAt_const _ f).fun_div (hasDerivAt_id' _) (by positivity)).sub_const v).div_const a).fun_add ((((hasDerivAt_const _ (1 - f)).fun_div (hasDerivAt_id' _) (by positivity)).sub_const v).div_const b)).add_const (2 * v / g))
  rw [hder.deriv]
  field_simp
  ring

/-- At fixed nominal layer fractions, mixed-layer thickness and permittivities, the derivative of the direct mean permittivity with respect to the reciprocal period is v(2g − a − b). -/
theorem deriv_direct_mean_permittivity_wrt_reciprocal_period (a b g v f u : ℝ) (ha : 0 < a) (hb : 0 < b) (hg : 0 < g) (hv : 0 < v) (hf : 0 < f)
    (hu : 0 < u) :
    deriv (fun u ↦ u * ((f / u - v) * a + ((1 - f) / u - v) * b + 2 * v * g)) u = v * (2 * g - a - b) := by
  have hder : HasDerivAt (fun u ↦ u * ((f / u - v) * a + ((1 - f) / u - v) * b + 2 * v * g)) _ u :=
    (hasDerivAt_id' _).fun_mul ((((((hasDerivAt_const _ f).fun_div (hasDerivAt_id' _) (by positivity)).sub_const v).mul_const a).fun_add ((((hasDerivAt_const _ (1 - f)).fun_div (hasDerivAt_id' _) (by positivity)).sub_const v).mul_const b)).add_const (2 * v * g))
  rw [hder.deriv]
  field_simp
  ring

/-- The ratio of the direct mean to the effective permittivity, minus 1, is a sum over the three pairs of materials. Each pair contributes the product of its two thickness fractions times the squared difference of its permittivities, divided by their product. -/
theorem relative_excess_of_direct_mean_eq_sum_over_pairs (a b g p q : ℝ) (ha : 0 < a) (hb : 0 < b) (hg : 0 < g) (hp : 0 < p) (hq : 0 < q) :
    (p * a + q * b + (1 - p - q) * g) * (p / a + q / b + (1 - p - q) / g) - 1 = p * q * (a - b) ^ 2 / (a * b) + p * (1 - p - q) * (a - g) ^ 2 / (a * g) + q * (1 - p - q) * (b - g) ^ 2 / (b * g) := by
  field_simp
  ring

end EffectivePermittivityOfALaminateWith
